import Mathlib

/-!
# Slope of the Esaki–Tsu velocity in a superlattice miniband

Electrons occupy one miniband ε(k) = (Δ/2)(1 − cos kd) of a superlattice with period d and miniband width Δ. A uniform static force eF₀ acts along the growth axis. Scattering with one constant relaxation time τ returns the electrons to an equilibrium distribution that is even in k. In the steady state their mean velocity is the Esaki–Tsu velocity v₀ z/(1 + z²), where v₀ = (Δd/2ħ)⟨cos k₀d⟩ and the average is over the equilibrium distribution of the wave number k₀.

The variable z = eF₀dτ/ħ is the dimensionless static force, taken positive here. The expression (1 − z²)/(1 + z²)² is the slope of the velocity with respect to the force, divided by its value at zero force.
-/

open Real

namespace SlopeOfTheEsakiTsuVelocity

/-- The derivative of the Esaki–Tsu velocity, in units of v₀, with respect to the dimensionless force z is (1 − z²)/(1 + z²)². -/
theorem deriv_esaki_tsu_velocity (z : ℝ) (hz : 0 < z) :
    deriv (fun z ↦ z / (1 + z ^ 2)) z = (1 - z ^ 2) / (1 + z ^ 2) ^ 2 := by
  have hder : HasDerivAt (fun z ↦ z / (1 + z ^ 2)) _ z :=
    (hasDerivAt_id' _).fun_div (((hasDerivAt_id' _).fun_pow 2).const_add 1) (by positivity)
  rw [hder.deriv]
  ring

/-- The relative slope of the Esaki–Tsu velocity plus 1/8 equals (z² − 3)² divided by 8(1 + z²)². -/
theorem relative_slope_add_one_eighth_eq (z : ℝ) (hz : 0 < z) :
    (1 - z ^ 2) / (1 + z ^ 2) ^ 2 + 1 / 8 = (z ^ 2 - 3) ^ 2 / (8 * (1 + z ^ 2) ^ 2) := by
  field_simp
  ring

end SlopeOfTheEsakiTsuVelocity
